import Mathlib

/-!
# Spin-torque switching of a macrospin: reduced equation of motion and the correction to the logarithmic switching time

A spin-polarised current reverses a uniformly magnetised layer with uniaxial anisotropy field H_k. Without applied field or noise, the Landau–Lifshitz–Gilbert equation with a damping-like spin torque of field strength H_s, polarised along −z, gives (1+α²) dθ/dt = γμ₀ sin θ (H_s − αH_k cos θ), with γ the gyromagnetic ratio.

Here th is the polar angle θ from the easy axis +z, a the Gilbert damping α, wk the frequency γμ₀H_k, and j = H_s/(αH_k) the current divided by its threshold value. Reduced time is τ = t/t₀, with t₀ = (1+a²)/(a·wk).

For j > 1, the reduced time τ_sw from a starting angle θ₀ to the equator satisfies (j−1)τ_sw = ln(C/θ₀) + r, where C depends only on j and the remainder r vanishes as θ₀ → 0. The coefficient of θ₀² in r is c2.
-/

open Real

namespace SpinTorqueSwitchingOfAMacrospin

/-- For positive th, j, a and wk, the rate of change of the polar angle, sin th · (j·a·wk − a·wk·cos th)/(1 + a²), multiplied by the time unit t₀ = (1 + a²)/(a·wk), equals sin th · (j − cos th). -/
theorem polar_angle_rate_in_reduced_time (th j a wk : ℝ) (hth : 0 < th) (hj : 0 < j) (ha : 0 < a) (hwk : 0 < wk) :
    sin th * (j * a * wk - a * wk * cos th) / (1 + a ^ 2) * (1 + a ^ 2) / (a * wk) = sin th * (j - cos th) := by
  field_simp

/-- For a positive reduced current j ≠ 1, the three contributions 1/24, −(j − 1)/(8(j + 1)) and 1/(2(j² − 1)) to the θ₀² coefficient of the remainder add up to c2 = (4 − j)/(12(j − 1)). -/
theorem remainder_quadratic_contributions_sum (j c2 : ℝ) (hj : 0 < j) (hne : 12 * (j - 1) ≠ 0) (hne1 : 2 * (j ^ 2 - 1) ≠ 0)
    (ec2 : c2 = (4 - j) / (12 * (j - 1))) :
    1 / 24 - (j - 1) / (8 * (j + 1)) + 1 / (2 * (j ^ 2 - 1)) = c2 := by
  subst ec2
  grind

/-- For a positive reduced current j ≠ 1, the θ₀² coefficient of the remainder written over a common denominator, (−2j² + 6j + 8)/(24(j² − 1)), reduces to c2 = (4 − j)/(12(j − 1)). -/
theorem remainder_coefficient_common_denominator_form_simplifies (j c2 : ℝ) (hj : 0 < j) (hne : 12 * (j - 1) ≠ 0) (hne1 : 24 * (j ^ 2 - 1) ≠ 0)
    (ec2 : c2 = (4 - j) / (12 * (j - 1))) :
    ((-2) * j ^ 2 + 6 * j + 8) / (24 * (j ^ 2 - 1)) = c2 := by
  subst ec2
  grind

end SpinTorqueSwitchingOfAMacrospin
